import Mathlib

/-!
# Pump backflow in thermal desorption

A sample desorbs gas into a chamber emptied by a pump of speed ss and finite compression ratio kk. Behind the pump, a fore-line of volume vf is emptied at speed sf by a one-way fore-pump. Both volumes are well mixed and at the same constant temperature, the walls are inert, and ss, sf and kk are constant. With p and q the pressure rises in chamber and fore-line, both starting from zero, the pump's net throughput is ss·(p − q/kk).

The backflow ratio ss/(kk·sf) is called e0 or ep. The time constants are tp, chamber volume over ss, and tf = vf/sf. In Laplace space with variable s, the desorbed throughput equals d(s) times ss times the chamber pressure rise, where d(s) = 1 + tp·s − ep/(1 + ep + tf·s).
-/

open Real

namespace PumpBackflowInThermalDesorption

/-- The decay rate (1 + e0)/(vf/sf) of the fore-line pressure equals the fore-pump speed plus the backflow term ss/kk, divided by the fore-line volume. -/
theorem foreline_decay_rate_eq_total_speed_div_volume (ss sf vf kk e0 : ℝ) (hss : 0 < ss) (hsf : 0 < sf) (hvf : 0 < vf) (hkk : 0 < kk)
    (ee0 : e0 = ss / (kk * sf)) :
    (1 + e0) / (vf / sf) = (sf + ss / kk) / vf := by
  subst ee0
  field_simp

/-- The prefactor ss/(vf·kk) of the memory integral for the backflow term q/kk equals the backflow ratio e0 divided by the fore-line time constant vf/sf. -/
theorem backflow_memory_prefactor_eq_ratio_div_time_constant (ss sf vf kk e0 : ℝ) (hss : 0 < ss) (hsf : 0 < sf) (hvf : 0 < vf) (hkk : 0 < kk)
    (ee0 : e0 = ss / (kk * sf)) :
    ss / vf / kk = e0 / (vf / sf) := by
  subst ee0
  field_simp

/-- At s = 0, the function d(s) relating desorbed throughput to chamber pressure has the value 1/(1 + ep). -/
theorem transfer_denominator_at_zero (ep tp tf : ℝ) (hep : 0 < ep) (htp : 0 < tp) (htf : 0 < tf) (hne : 1 + ep + tf * 0 ≠ 0) :
    1 + tp * 0 - ep / (1 + ep + tf * 0) = 1 / (1 + ep) := by
  field_simp
  ring

/-- The derivative of the mean delay (1 + ep)·tp + ep·tf/(1 + ep) of the pressure peak with respect to the backflow ratio ep, taken at ep = 0, is tp + tf. -/
theorem deriv_mean_delay_at_zero_backflow (tp tf : ℝ) (htp : 0 < tp) (htf : 0 < tf) :
    deriv (fun ep ↦ (1 + ep) * tp + ep * tf / (1 + ep)) 0 = tp + tf := by
  have hder : HasDerivAt (fun ep ↦ (1 + ep) * tp + ep * tf / (1 + ep)) _ 0 :=
    (((hasDerivAt_id' _).const_add 1).mul_const tp).fun_add (((hasDerivAt_id' _).mul_const tf).fun_div ((hasDerivAt_id' _).const_add 1) (by positivity))
  rw [hder.deriv]
  ring

end PumpBackflowInThermalDesorption
